import Mathlib

/-!
# Screened hydrogenic trial function for a two-electron ion: mean energy and ionisation energy

Two nonrelativistic electrons move with Coulomb forces around a fixed point nucleus, as in Be²⁺. The nuclear charge number Zs is a continuous positive parameter. Lengths are in Bohr radii, energies in hartrees. The electron–nucleus distances are r1 and r2, with Hylleraas coordinates s = r1 + r2 and t = r1 − r2. The ground-state trial function is exp(−zt·s), with exponent zt > 0. Its mean energy is taken as given: E(zt) = zt² − 2·Zs·zt + 5·zt/8, the sum of kinetic energy, nuclear attraction and electron repulsion. The unscreened choice is zt = Zs. The screened choice is zt = Zs − 5/16, admissible for Zs > 5/16. The ionisation threshold, also taken as given, is −Zs²/2, the energy of the one-electron ion in its 1s state. The ionisation energy of a trial function is this threshold minus its mean energy.
-/

open Real

namespace ScreenedHydrogenicTrialFunctionForA

/-- The sum 1/r1 + 1/r2 of the inverse electron–nucleus distances equals 4s/(s² − t²), where s = r1 + r2 and t = r1 − r2. -/
theorem inverse_distance_sum_in_hylleraas_coordinates (r1 r2 : ℝ) (hr1 : 0 < r1) (hr2 : 0 < r2) (hne : (r1 + r2) ^ 2 - (r1 - r2) ^ 2 ≠ 0) :
    1 / r1 + 1 / r2 = 4 * (r1 + r2) / ((r1 + r2) ^ 2 - (r1 - r2) ^ 2) := by
  field_simp
  ring

/-- The mean energy E(zt) equals (zt − Zs + 5/16)² − (Zs − 5/16)². -/
theorem mean_energy_completed_square (zt Zs : ℝ) (hzt : 0 < zt) (hZs : 0 < Zs) :
    zt ^ 2 - 2 * Zs * zt + 5 * zt / 8 = (zt - Zs + 5 / 16) ^ 2 - (Zs - 5 / 16) ^ 2 := by
  ring

/-- At the screened exponent zt = Zs − 5/16, the expression for the mean energy takes the value −(Zs − 5/16)². -/
theorem mean_energy_at_screened_exponent (Zs : ℝ) (hZs : 0 < Zs) :
    (Zs - 5 / 16) ^ 2 - 2 * Zs * (Zs - 5 / 16) + 5 * (Zs - 5 / 16) / 8 = -(Zs - 5 / 16) ^ 2 := by
  ring

/-- At the unscreened exponent zt = Zs, the mean energy is −Zs² + 5·Zs/8. -/
theorem mean_energy_at_unscreened_exponent (Zs : ℝ) (hZs : 0 < Zs) :
    Zs ^ 2 - 2 * Zs * Zs + 5 * Zs / 8 = (-Zs ^ 2) + 5 * Zs / 8 := by
  ring

/-- The expression (Zs − 5/16)² − Zs²/2 for the ionisation energy of the screened function factorises as (Zs − Z₊)(Zs − Z₋)/2, with Z± = 5(2 ± √2)/16. -/
theorem screened_ionisation_energy_factorisation (Zs : ℝ) (hZs : 0 < Zs) :
    (Zs - 5 / 16) ^ 2 - Zs ^ 2 / 2 = (Zs - 5 * (2 + √2) / 16) * (Zs - 5 * (2 - √2) / 16) / 2 := by
  grind

/-- The ionisation energy of the unscreened function, the threshold −Zs²/2 minus the mean energy −Zs² + 5·Zs/8, equals Zs·(Zs − 5/4)/2. -/
theorem unscreened_ionisation_energy_factorisation (Zs : ℝ) (hZs : 0 < Zs) :
    (-Zs ^ 2) / 2 - ((-Zs ^ 2) + 5 * Zs / 8) = Zs * (Zs - 5 / 4) / 2 := by
  ring

end ScreenedHydrogenicTrialFunctionForA
